import Mathlib

/-!
# Leaching of ions from a photoresist film into a water layer

An exposed photoresist film holds n0 extractable ions per unit area when water of constant height w, initially free of these ions, is placed on it at time zero. The film releases ions at the rate kr times the number per area still in it. Ions return at the rate vr times their concentration in the water, and can be released again. The concentration is uniform over the water height, and ions are neither supplied nor lost otherwise. Here kr is the first-order release rate constant, vr is the return velocity, and t is the time since contact began. The relaxation rate is bs = kr + vr/w, and Ms = kr·n0·(1 − exp(−bs·t))/bs is the number of leached ions per unit area in the water at time t. The concentration in the water is Ms/w.
-/

open Real

namespace LeachingOfIonsFromAPhotoresist

/-- The time derivative of the leached amount per area equals the release rate kr·(n0 − Ms) minus the return rate vr·Ms/w. -/
theorem leached_amount_satisfies_rate_equation (kr vr w n0 t bs Ms : ℝ) (hkr : 0 < kr) (hvr : 0 < vr) (hw : 0 < w) (hn0 : 0 < n0)
    (ht : 0 < t) (ebs : bs = kr + vr / w) (eMs : Ms = kr * n0 * (1 - exp ((-bs) * t)) / bs) :
    deriv (fun t ↦ kr * n0 * (1 - exp ((-(kr + vr / w)) * t)) / (kr + vr / w)) t = kr * (n0 - Ms) - vr * Ms / w := by
  subst eMs ebs
  have hder : HasDerivAt (fun t ↦ kr * n0 * (1 - exp ((-(kr + vr / w)) * t)) / (kr + vr / w)) _ t :=
    ((((hasDerivAt_id' _).const_mul (-(kr + vr / w))).exp.const_sub 1).const_mul (kr * n0)).div_const (kr + vr / w)
  rw [hder.deriv]
  field_simp
  ring

/-- At fixed time, the derivative of the leached amount per area with respect to the water height w is kr·vr·n0·(1 − (1 + bs·t)·exp(−bs·t))/(w²·bs²). -/
theorem deriv_leached_amount_wrt_water_height (kr vr w n0 t bs : ℝ) (hkr : 0 < kr) (hvr : 0 < vr) (hw : 0 < w) (hn0 : 0 < n0)
    (ht : 0 < t) (ebs : bs = kr + vr / w) :
    deriv (fun w ↦ kr * n0 * (1 - exp ((-(kr + vr / w)) * t)) / (kr + vr / w)) w = kr * vr * n0 * (1 - (1 + bs * t) * exp ((-bs) * t)) / (w ^ 2 * bs ^ 2) := by
  subst ebs
  have hder : HasDerivAt (fun w ↦ kr * n0 * (1 - exp ((-(kr + vr / w)) * t)) / (kr + vr / w)) _ w :=
    ((((((hasDerivAt_const _ vr).fun_div (hasDerivAt_id' _) (by positivity)).const_add kr).fun_neg.mul_const t).exp.const_sub 1).const_mul (kr * n0)).fun_div (((hasDerivAt_const _ vr).fun_div (hasDerivAt_id' _) (by positivity)).const_add kr) (by positivity)
  rw [hder.deriv]
  field_simp
  ring

/-- At fixed time, the derivative of the ion concentration in the water with respect to the water height w is kr·n0/(bs·w²) times the difference between vr/(bs·w)·(1 − (1 + bs·t)·exp(−bs·t)) and 1 − exp(−bs·t). -/
theorem deriv_concentration_wrt_water_height (kr vr w n0 t bs : ℝ) (hkr : 0 < kr) (hvr : 0 < vr) (hw : 0 < w) (hn0 : 0 < n0)
    (ht : 0 < t) (ebs : bs = kr + vr / w) :
    deriv (fun w ↦ kr * n0 * (1 - exp ((-(kr + vr / w)) * t)) / (kr + vr / w) / w) w = kr * n0 / (bs * w ^ 2) * (vr / (bs * w) * (1 - (1 + bs * t) * exp ((-bs) * t)) - (1 - exp ((-bs) * t))) := by
  subst ebs
  have hder : HasDerivAt (fun w ↦ kr * n0 * (1 - exp ((-(kr + vr / w)) * t)) / (kr + vr / w) / w) _ w :=
    (((((((hasDerivAt_const _ vr).fun_div (hasDerivAt_id' _) (by positivity)).const_add kr).fun_neg.mul_const t).exp.const_sub 1).const_mul (kr * n0)).fun_div (((hasDerivAt_const _ vr).fun_div (hasDerivAt_id' _) (by positivity)).const_add kr) (by positivity)).fun_div (hasDerivAt_id' _) (by positivity)
  rw [hder.deriv]
  field_simp
  ring

end LeachingOfIonsFromAPhotoresist
